import Mathlib

/-!
# Intermediate state of a type-I superconducting sphere

A type-I superconductor in the intermediate state consists of normal and superconducting layers. Wall and surface-distortion energies are neglected; no transport current flows. Here mu is μ₀, hk the critical field, bb the mean induction's magnitude and y the normal volume fraction. The free energy density relative to the superconducting phase is y·mu·hk²/2 + bb²/(2·mu·y).

The coarse field H has magnitude hk and straight lines, with arc length ss. The surface perpendicular to them at ss = 0 has principal curvature radii R1, R2. rho and zz are plane coordinates, cc a constant offset.

A sphere of radius aa lies in vacuum in a uniform applied field ha; rr and th are radial distance and polar angle from the field direction. Outside, H = −∇φ with φ = −ha·rr·cos(th) + D·aa³·cos(th)/rr², where D is ha − hk (intermediate state) or −ha/2 (Meissner state).
-/

open Real

namespace IntermediateStateOfATypeI

/-- At fixed mean induction, the derivative of the free energy density with respect to the normal fraction y vanishes at y = bb/(mu·hk). -/
theorem free_energy_stationary_at_normal_fraction (mu hk bb : ℝ) (hmu : 0 < mu) (hhk : 0 < hk) (hbb : 0 < bb) :
    deriv (fun y ↦ y * mu * hk ^ 2 / 2 + bb ^ 2 / (2 * mu * y)) (bb / (mu * hk)) + hk = hk := by
  have hder : HasDerivAt (fun y ↦ y * mu * hk ^ 2 / 2 + bb ^ 2 / (2 * mu * y)) _ (bb / (mu * hk)) :=
    ((((hasDerivAt_id' _).mul_const mu).mul_const (hk ^ 2)).div_const 2).fun_add ((hasDerivAt_const _ (bb ^ 2)).fun_div ((hasDerivAt_id' _).const_mul (2 * mu)) (by positivity))
  rw [hder.deriv]
  field_simp
  ring

/-- At the normal fraction bb/(mu·hk), the free energy density relative to the superconducting phase equals hk·bb. -/
theorem free_energy_at_stationary_normal_fraction (mu hk bb : ℝ) (hmu : 0 < mu) (hhk : 0 < hk) (hbb : 0 < bb) :
    bb / (mu * hk) * mu * hk ^ 2 / 2 + bb ^ 2 / (2 * mu * (bb / (mu * hk))) = hk * bb := by
  field_simp
  ring

/-- For positive rho, zz and cc, the distance function √((rho + cc)² + zz²) has a gradient of unit length in the (rho, zz) plane. -/
theorem distance_function_has_unit_gradient (rho zz cc : ℝ) (hrho : 0 < rho) (hzz : 0 < zz) (hcc : 0 < cc) :
    (deriv (fun rho ↦ √((rho + cc) ^ 2 + zz ^ 2)) rho) ^ 2 + (deriv (fun zz ↦ √((rho + cc) ^ 2 + zz ^ 2)) zz) ^ 2 = 1 := by
  have hder1 : HasDerivAt (fun rho ↦ √((rho + cc) ^ 2 + zz ^ 2)) _ rho :=
    ((((hasDerivAt_id' _).add_const cc).fun_pow 2).add_const (zz ^ 2)).sqrt (by positivity)
  have hder2 : HasDerivAt (fun zz ↦ √((rho + cc) ^ 2 + zz ^ 2)) _ zz :=
    (((hasDerivAt_id' _).fun_pow 2).const_add ((rho + cc) ^ 2)).sqrt (by positivity)
  rw [hder1.deriv, hder2.deriv]
  field_simp
  rw [Real.sq_sqrt (by positivity)]
  ring

/-- For a thin tube of field lines with cross-section proportional to (R1 + ss)(R2 + ss), the logarithmic derivative of the cross-section along the lines is 1/(R1 + ss) + 1/(R2 + ss). -/
theorem log_derivative_of_flux_tube_cross_section (ss R1 R2 : ℝ) (hss : 0 < ss) (hR1 : 0 < R1) (hR2 : 0 < R2) :
    deriv (fun ss ↦ log ((R1 + ss) * (R2 + ss))) ss = 1 / (R1 + ss) + 1 / (R2 + ss) := by
  have hder : HasDerivAt (fun ss ↦ log ((R1 + ss) * (R2 + ss))) _ ss :=
    (((hasDerivAt_id' _).const_add R1).fun_mul ((hasDerivAt_id' _).const_add R2)).log (by positivity)
  rw [hder.deriv]
  field_simp

/-- The profile R1·R2/((R1 + ss)(R2 + ss)), the normal fraction relative to its value at ss = 0, has a derivative along the line equal to minus itself times 1/(R1 + ss) + 1/(R2 + ss). -/
theorem normal_fraction_profile_solves_flux_conservation (ss R1 R2 : ℝ) (hss : 0 < ss) (hR1 : 0 < R1) (hR2 : 0 < R2) :
    deriv (fun ss ↦ R1 * R2 / ((R1 + ss) * (R2 + ss))) ss = (-(R1 * R2 / ((R1 + ss) * (R2 + ss)))) * (1 / (R1 + ss) + 1 / (R2 + ss)) := by
  have hder : HasDerivAt (fun ss ↦ R1 * R2 / ((R1 + ss) * (R2 + ss))) _ ss :=
    (hasDerivAt_const _ (R1 * R2)).fun_div (((hasDerivAt_id' _).const_add R1).fun_mul ((hasDerivAt_id' _).const_add R2)) (by positivity)
  rw [hder.deriv]
  field_simp
  ring

/-- The outer potential with D = ha − hk gives the tangential field −hk·sin(th) at the surface of the sphere. -/
theorem intermediate_state_tangential_surface_field (hk ha aa th : ℝ) (hhk : 0 < hk) (hha : 0 < ha) (haa : 0 < aa) (hth : 0 < th) :
    (-deriv (fun th ↦ (-ha) * aa * cos th + (ha - hk) * aa ^ 3 * cos th / aa ^ 2) th) / aa = (-hk) * sin th := by
  have hder : HasDerivAt (fun th ↦ (-ha) * aa * cos th + (ha - hk) * aa ^ 3 * cos th / aa ^ 2) _ th :=
    ((hasDerivAt_id' _).cos.const_mul ((-ha) * aa)).fun_add (((hasDerivAt_id' _).cos.const_mul ((ha - hk) * aa ^ 3)).div_const (aa ^ 2))
  rw [hder.deriv]
  field_simp
  ring

/-- The outer potential with D = ha − hk gives the radial field (3·ha/hk − 2)·hk·cos(th) just outside the sphere, where 3·ha/hk − 2 is the sphere's normal fraction. -/
theorem intermediate_state_radial_surface_field (hk ha aa th : ℝ) (hhk : 0 < hk) (hha : 0 < ha) (haa : 0 < aa) (hth : 0 < th) :
    -deriv (fun rr ↦ (-ha) * rr * cos th + (ha - hk) * aa ^ 3 * cos th / rr ^ 2) aa = (3 * ha / hk - 2) * hk * cos th := by
  have hder : HasDerivAt (fun rr ↦ (-ha) * rr * cos th + (ha - hk) * aa ^ 3 * cos th / rr ^ 2) _ aa :=
    (((hasDerivAt_id' _).const_mul (-ha)).mul_const (cos th)).fun_add ((hasDerivAt_const _ ((ha - hk) * aa ^ 3 * cos th)).fun_div ((hasDerivAt_id' _).fun_pow 2) (by positivity))
  rw [hder.deriv]
  field_simp
  ring

/-- The outer potential of the Meissner state, with D = −ha/2, gives the tangential field −(3/2)·ha·sin(th) at the surface of the sphere. -/
theorem meissner_state_tangential_surface_field (ha aa th : ℝ) (hha : 0 < ha) (haa : 0 < aa) (hth : 0 < th) :
    (-deriv (fun th ↦ (-ha) * aa * cos th - ha / 2 * aa ^ 3 * cos th / aa ^ 2) th) / aa = (-3) * ha * sin th / 2 := by
  have hder : HasDerivAt (fun th ↦ (-ha) * aa * cos th - ha / 2 * aa ^ 3 * cos th / aa ^ 2) _ th :=
    ((hasDerivAt_id' _).cos.const_mul ((-ha) * aa)).fun_sub (((hasDerivAt_id' _).cos.const_mul (ha / 2 * aa ^ 3)).div_const (aa ^ 2))
  rw [hder.deriv]
  field_simp
  ring

/-- At the applied field ha = 2·hk/3, the magnetic moment −2π·aa³·ha of the Meissner state equals the moment −4π·aa³·(hk − ha) of the intermediate state. -/
theorem meissner_and_intermediate_moments_agree_at_two_thirds_critical_field (hk aa : ℝ) (hhk : 0 < hk) (haa : 0 < aa) :
    (-2) * π * aa ^ 3 * (2 * hk / 3) = (-4) * π * aa ^ 3 * (hk - 2 * hk / 3) := by
  ring

end IntermediateStateOfATypeI
